import Mathlib

/-!
# Loss of an InGaAs etch stop under InP with spreads in thickness and etch rate

An InP film is etched down to an InGaAs etch stop. Rates are constant in time, etching goes straight down and starts and ends simultaneously everywhere, and the stop never runs out.

InP of local thickness Hs etches at rate fs·rs, with rs the nominal rate and fs a local factor. Exposed InGaAs etches at fs·rs/Ss, with Ss the uniform selectivity. A point clears at time Hs/(fs·rs); after a longer total etch time t, the stop there has lost the thickness L = (fs·rs/Ss)(t − Hs/(fs·rs)).

Hs lies within h(1 ± dl), h being the nominal thickness, and fs within 1 ± ep; the relative spreads dl and ep are below 1. Etching until the thickest, slowest point clears costs the thinnest, fastest point the worst loss (h/Ss)·B, where B = (1 + dl)(1 + ep)/(1 − ep) − (1 − dl).
-/

open Real

namespace LossOfAnIngaasEtchStop

/-- At fixed film thickness and etch time, the derivative of the stop loss L with respect to the local rate factor fs is rs·t/Ss. -/
theorem stop_loss_deriv_rate_factor (rs Ss Hs fs t : ℝ) (hrs : 0 < rs) (hSs : 0 < Ss) (hHs : 0 < Hs) (hfs : 0 < fs)
    (ht : 0 < t) :
    deriv (fun fs ↦ fs * rs / Ss * (t - Hs / (fs * rs))) fs = rs * t / Ss := by
  have hder : HasDerivAt (fun fs ↦ fs * rs / Ss * (t - Hs / (fs * rs))) _ fs :=
    (((hasDerivAt_id' _).mul_const rs).div_const Ss).fun_mul (((hasDerivAt_const _ Hs).fun_div ((hasDerivAt_id' _).mul_const rs) (by positivity)).const_sub t)
  rw [hder.deriv]
  field_simp
  ring

/-- At fixed etch rate and etch time, the derivative of the stop loss L with respect to the local InP thickness Hs is −1/Ss. -/
theorem stop_loss_deriv_film_thickness (rs Ss Hs fs t : ℝ) (hrs : 0 < rs) (hSs : 0 < Ss) (hHs : 0 < Hs) (hfs : 0 < fs)
    (ht : 0 < t) :
    deriv (fun Hs ↦ fs * rs / Ss * (t - Hs / (fs * rs))) Hs = (-1) / Ss := by
  have hder : HasDerivAt (fun Hs ↦ fs * rs / Ss * (t - Hs / (fs * rs))) _ Hs :=
    (((hasDerivAt_id' _).div_const (fs * rs)).const_sub t).const_mul (fs * rs / Ss)
  rw [hder.deriv]
  field_simp

/-- For positive spreads dl and ep with ep ≠ 1, the factor B in the worst stop loss equals 2(dl + ep)/(1 − ep). -/
theorem worst_loss_factor_closed_form (dl ep : ℝ) (hdl : 0 < dl) (hep : 0 < ep) (hne : 1 - ep ≠ 0) :
    (1 + dl) * (1 + ep) / (1 - ep) - (1 - dl) = 2 * (dl + ep) / (1 - ep) := by
  field_simp
  ring

/-- For positive spreads dl and ep with ep ≠ 1, the factor B in the worst stop loss satisfies (B − 1)(1 − ep) = 2·dl + 3·ep − 1. -/
theorem worst_loss_factor_sub_one_identity (dl ep : ℝ) (hdl : 0 < dl) (hep : 0 < ep) (hne : 1 - ep ≠ 0) :
    ((1 + dl) * (1 + ep) / (1 - ep) - (1 - dl) - 1) * (1 - ep) = 2 * dl + 3 * ep - 1 := by
  field_simp
  ring

end LossOfAnIngaasEtchStop
